import Mathlib

/-!
# The largest single-trap threshold voltage step in a NAND flash block

Each of M traps in a flash block independently shifts its cell's threshold voltage by an exponentially distributed step. The variable x is a step divided by the overall mean η; X is the largest such scaled step. If all traps share the mean η, X stays below x with probability (1 − e⁻ˣ)ᴹ, and its first three moments are Ha, Ha² + Ba and Ha³ + 3·Ha·Ba + 2·Ca. Here Ha, Ba and Ca stand for the sums of 1/k, 1/k² and 1/k³ over k = 1, …, M; the theorems treat them as arbitrary positive reals.

Now give each trap its own mean η(1 + ε), with independent, symmetrically distributed ε of variance s². Taken as given, to order s², ⟨X⟩ changes by (s²/2)(Ha² + Ba − 2·Ha) and ⟨X²⟩ by s²(⟨X³⟩ − 2⟨X²⟩), evaluated with the common-mean moments.
-/

open Real

namespace TheLargestSingleTrapThresholdVoltage

/-- For five traps with a common mean and x > 0, the derivative with respect to x of the distribution function (1 − e⁻ˣ)⁵ of the largest scaled step is the density 5e⁻ˣ(1 − e⁻ˣ)⁴. -/
theorem density_of_largest_step_for_five_traps (x : ℝ) (hx : 0 < x) :
    deriv (fun x ↦ (1 - exp (-x)) ^ 5) x = 5 * exp (-x) * (1 - exp (-x)) ^ 4 := by
  have hder : HasDerivAt (fun x ↦ (1 - exp (-x)) ^ 5) _ x :=
    ((hasDerivAt_id' _).fun_neg.exp.const_sub 1).fun_pow 5
  rw [hder.deriv]
  ring

/-- The factor Ha² + Ba − 2·Ha, which multiplies s²/2 in the shift of the expected largest scaled step, equals (Ha − 1)² + (Ba − 1). -/
theorem mean_shift_bracket_completed_square (Ha Ba : ℝ) (hHa : 0 < Ha) (hBa : 0 < Ba) :
    Ha ^ 2 + Ba - 2 * Ha = (Ha - 1) ^ 2 + (Ba - 1) := by
  ring

/-- The coefficient of s² in the change of the variance of the largest scaled step, written as that in the change of ⟨X²⟩ minus 2·Ha times that in the change of ⟨X⟩, simplifies to 2[(Ha − 1)·Ba + Ca]. -/
theorem variance_shift_coefficient_simplified (Ha Ba Ca : ℝ) (hHa : 0 < Ha) (hBa : 0 < Ba) (hCa : 0 < Ca) :
    Ha ^ 3 + 3 * Ha * Ba + 2 * Ca - 2 * (Ha ^ 2 + Ba) - Ha * (Ha ^ 2 + Ba - 2 * Ha) = 2 * ((Ha - 1) * Ba + Ca) := by
  ring

end TheLargestSingleTrapThresholdVoltage
